import Mathlib

/-!
# The onset pH of Cu₂O in the potential–pH diagram of copper

Copper, Cu₂O and water have unit activity at temperature Ts; Rs, Fs are the gas and Faraday constants. mCu, mOx, mW, mH2, mH, mIon, mOH are standard chemical potentials of Cu, Cu₂O, H₂O, H₂, H⁺, Cu²⁺, OH⁻. muH, muI are chemical potentials of H⁺, Cu²⁺ at activities aH, aa; mue is the electrons' electrochemical potential at electrode potential Ev (versus standard hydrogen electrode). ph = −log₁₀(aH), lga = log₁₀(aa), ss = Rs·Ts·ln(10)/Fs; pKw is −log₁₀ of water's ionic product.

U1, U2 are standard potentials, and Uox, Uion Nernst potentials, of Cu₂O/Cu (written with protons) and Cu²⁺/Cu. U1b is U1's alkaline counterpart, Uup the Cu²⁺/Cu₂O Nernst potential, phstar the onset pH of Cu₂O. gox, gion are Gibbs energies of forming Cu₂O, Cu²⁺ from one mole of metal. Temperature derivatives assume U1−U2 = Ds+ths·(Ts−Tr), with constants Ds, ths and reference temperature Tr.
-/

open Real

namespace TheOnsetPhOfCuO

/-- The Gibbs energy of Cu₂O + 2H⁺ + 2e⁻ → 2Cu + H₂O is 2·Fs·(Ev − Uox), where Uox = U1 − ss·ph. -/
theorem oxide_reduction_gibbs_energy (mCu mW mOx mH2 mH Ev Fs Rs Ts aH U1 ph ss Uox muH mue : ℝ) (hFs : 0 < Fs) (hRs : 0 < Rs)
    (hTs : 0 < Ts) (haH : 0 < aH) (hne : log 10 ≠ 0)
    (eU1 : U1 = (-(2 * mCu + mW - mOx - mH2)) / (2 * Fs)) (eph : ph = (-log aH) / log 10)
    (ess : ss = log 10 * Rs * Ts / Fs) (eUox : Uox = U1 - ss * ph)
    (emuH : muH = mH + Rs * Ts * log aH) (emue : mue = mH2 / 2 - mH - Fs * Ev) :
    2 * mCu + mW - mOx - 2 * muH - 2 * mue = 2 * Fs * (Ev - Uox) := by
  subst emue emuH eUox ess eph eU1
  field_simp
  ring

/-- The Gibbs energy of Cu²⁺ + 2e⁻ → Cu is 2·Fs·(Ev − Uion), where Uion = U2 + ss·lga/2. -/
theorem ion_reduction_gibbs_energy (mCu mH2 mH mIon Ev Fs Rs Ts aa U2 lga ss Uion muI mue : ℝ) (hFs : 0 < Fs) (hRs : 0 < Rs)
    (hTs : 0 < Ts) (haa : 0 < aa) (hne : log 10 ≠ 0)
    (eU2 : U2 = (-(mCu + 2 * mH - mIon - mH2)) / (2 * Fs)) (elga : lga = log aa / log 10)
    (ess : ss = log 10 * Rs * Ts / Fs) (eUion : Uion = U2 + ss * lga / 2)
    (emuI : muI = mIon + Rs * Ts * log aa) (emue : mue = mH2 / 2 - mH - Fs * Ev) :
    mCu - muI - 2 * mue = 2 * Fs * (Ev - Uion) := by
  subst emue emuI eUion ess elga eU2
  field_simp
  ring

/-- The Cu²⁺/Cu Nernst potential minus the Cu₂O/Cu Nernst potential is ss·(ph − phstar), where phstar = (U1 − U2)/ss − lga/2. The two lines thus meet at ph = phstar. -/
theorem nernst_line_separation (mCu mW mOx mH2 mH mIon Fs Rs Ts aH aa U2 lga ss Uion U1 ph Uox phstar : ℝ)
    (hFs : 0 < Fs) (hRs : 0 < Rs) (hTs : 0 < Ts) (haH : 0 < aH) (haa : 0 < aa)
    (hne : log 10 ≠ 0) (hne1 : ss ≠ 0) (eU2 : U2 = (-(mCu + 2 * mH - mIon - mH2)) / (2 * Fs))
    (elga : lga = log aa / log 10) (ess : ss = log 10 * Rs * Ts / Fs)
    (eUion : Uion = U2 + ss * lga / 2) (eU1 : U1 = (-(2 * mCu + mW - mOx - mH2)) / (2 * Fs))
    (eph : ph = (-log aH) / log 10) (eUox : Uox = U1 - ss * ph)
    (ephstar : phstar = (U1 - U2) / ss - lga / 2) :
    Uion - Uox = ss * (ph - phstar) := by
  subst ephstar eUox eph eU1 eUion ess elga eU2
  field_simp
  ring

/-- Turning one mole of copper metal into Cu₂O, with water, protons and electrons exchanged with the bath and the electrode, has the Gibbs energy −Fs·(Ev − Uox). -/
theorem gibbs_energy_of_oxide_from_metal (mCu mW mOx mH2 mH Ev Fs Rs Ts aH U1 ph ss Uox muH mue gox : ℝ) (hFs : 0 < Fs)
    (hRs : 0 < Rs) (hTs : 0 < Ts) (haH : 0 < aH) (hne : log 10 ≠ 0)
    (eU1 : U1 = (-(2 * mCu + mW - mOx - mH2)) / (2 * Fs)) (eph : ph = (-log aH) / log 10)
    (ess : ss = log 10 * Rs * Ts / Fs) (eUox : Uox = U1 - ss * ph)
    (emuH : muH = mH + Rs * Ts * log aH) (emue : mue = mH2 / 2 - mH - Fs * Ev)
    (egox : gox = (mOx + 2 * muH + 2 * mue - mW - 2 * mCu) / 2) :
    gox = (-Fs) * (Ev - Uox) := by
  subst egox emue emuH eUox ess eph eU1
  field_simp
  ring

/-- Turning one mole of copper metal into Cu²⁺ at activity aa, with the electrons passed to the electrode, has the Gibbs energy −2·Fs·(Ev − Uion). -/
theorem gibbs_energy_of_ion_from_metal (mCu mH2 mH mIon Ev Fs Rs Ts aa U2 lga ss Uion muI mue gion : ℝ) (hFs : 0 < Fs)
    (hRs : 0 < Rs) (hTs : 0 < Ts) (haa : 0 < aa) (hne : log 10 ≠ 0)
    (eU2 : U2 = (-(mCu + 2 * mH - mIon - mH2)) / (2 * Fs)) (elga : lga = log aa / log 10)
    (ess : ss = log 10 * Rs * Ts / Fs) (eUion : Uion = U2 + ss * lga / 2)
    (emuI : muI = mIon + Rs * Ts * log aa) (emue : mue = mH2 / 2 - mH - Fs * Ev)
    (egion : gion = muI + 2 * mue - mCu) :
    gion = (-2) * Fs * (Ev - Uion) := by
  subst egion emue emuI eUion ess elga eU2
  field_simp
  ring

/-- The signed height Uup − Uox of the potential window of Cu₂O, from the Cu₂O/Cu line to the Cu²⁺/Cu₂O line, is 2·ss·(ph − phstar). -/
theorem oxide_potential_window_height (mCu mW mOx mH2 mH mIon Fs Rs Ts aH aa U1 ph ss Uox U2 lga Uup phstar : ℝ) (hFs : 0 < Fs)
    (hRs : 0 < Rs) (hTs : 0 < Ts) (haH : 0 < aH) (haa : 0 < aa) (hne : log 10 ≠ 0)
    (hne1 : ss ≠ 0) (eU1 : U1 = (-(2 * mCu + mW - mOx - mH2)) / (2 * Fs))
    (eph : ph = (-log aH) / log 10) (ess : ss = log 10 * Rs * Ts / Fs)
    (eUox : Uox = U1 - ss * ph) (eU2 : U2 = (-(mCu + 2 * mH - mIon - mH2)) / (2 * Fs))
    (elga : lga = log aa / log 10) (eUup : Uup = 2 * U2 - U1 + ss * ph + ss * lga)
    (ephstar : phstar = (U1 - U2) / ss - lga / 2) :
    Uup - Uox = 2 * ss * (ph - phstar) := by
  subst ephstar eUup elga eU2 eUox ess eph eU1
  field_simp
  ring

/-- The Gibbs energy of the disproportionation Cu₂O + 2H⁺ → Cu + Cu²⁺ + H₂O is 2·Fs·ss·(ph − phstar). -/
theorem disproportionation_gibbs_energy (mCu mW mOx mH2 mH mIon Fs Rs Ts aH aa muH muI ph U1 U2 lga ss phstar : ℝ) (hFs : 0 < Fs)
    (hRs : 0 < Rs) (hTs : 0 < Ts) (haH : 0 < aH) (haa : 0 < aa) (hne : log 10 ≠ 0)
    (hne1 : ss ≠ 0) (emuH : muH = mH + Rs * Ts * log aH)
    (emuI : muI = mIon + Rs * Ts * log aa) (eph : ph = (-log aH) / log 10)
    (eU1 : U1 = (-(2 * mCu + mW - mOx - mH2)) / (2 * Fs))
    (eU2 : U2 = (-(mCu + 2 * mH - mIon - mH2)) / (2 * Fs)) (elga : lga = log aa / log 10)
    (ess : ss = log 10 * Rs * Ts / Fs) (ephstar : phstar = (U1 - U2) / ss - lga / 2) :
    mCu + muI + mW - mOx - 2 * muH = 2 * Fs * ss * (ph - phstar) := by
  subst ephstar ess elga eU2 eU1 eph emuI emuH
  field_simp
  ring

/-- For the disproportionation of Cu₂O, with standard Gibbs energy ΔG°, the decimal logarithm of the equilibrium constant, −ΔG°/(Rs·Ts·ln 10), equals 2·(U1 − U2)/ss. -/
theorem disproportionation_log_equilibrium_constant (mCu mW mOx mH2 mH mIon Fs Rs Ts U1 U2 ss : ℝ) (hFs : 0 < Fs) (hRs : 0 < Rs)
    (hTs : 0 < Ts) (hne : Rs * Ts * log 10 ≠ 0) (hne1 : ss ≠ 0)
    (eU1 : U1 = (-(2 * mCu + mW - mOx - mH2)) / (2 * Fs))
    (eU2 : U2 = (-(mCu + 2 * mH - mIon - mH2)) / (2 * Fs)) (ess : ss = log 10 * Rs * Ts / Fs) :
    (-(mCu + mIon + mW - mOx - 2 * mH)) / (Rs * Ts * log 10) = 2 * (U1 - U2) / ss := by
  subst ess eU2 eU1
  field_simp
  ring

/-- At fixed temperature, the derivative of the onset pH with respect to log₁₀(aa), written as aa·ln 10 times the derivative with respect to aa, is −1/2. -/
theorem onset_ph_slope_in_log_activity (mCu mW mOx mH2 mH mIon Fs Rs Ts aa : ℝ) (hFs : 0 < Fs) (hRs : 0 < Rs) (hTs : 0 < Ts)
    (haa : 0 < aa) (hne : log 10 * Rs * Ts / Fs ≠ 0) (hne1 : log 10 ≠ 0) :
    aa * log 10 * deriv (fun aa ↦ ((-(2 * mCu + mW - mOx - mH2)) / (2 * Fs) - (-(mCu + 2 * mH - mIon - mH2)) / (2 * Fs)) / (log 10 * Rs * Ts / Fs) - log aa / log 10 / 2) aa = (-1) / 2 := by
  have hder : HasDerivAt (fun aa ↦ ((-(2 * mCu + mW - mOx - mH2)) / (2 * Fs) - (-(mCu + 2 * mH - mIon - mH2)) / (2 * Fs)) / (log 10 * Rs * Ts / Fs) - log aa / log 10 / 2) _ aa :=
    ((((hasDerivAt_id' _).log (by positivity)).div_const (log 10)).div_const 2).const_sub (((-(2 * mCu + mW - mOx - mH2)) / (2 * Fs) - (-(mCu + 2 * mH - mIon - mH2)) / (2 * Fs)) / (log 10 * Rs * Ts / Fs))
  rw [hder.deriv]
  field_simp

/-- With the standard Gibbs energy of disproportionation ΔG° = −2·Fs·(Ds + ths·(Ts − Tr)), the standard entropy −dΔG°/dTs is 2·Fs·ths. -/
theorem disproportionation_standard_entropy (Fs Ts Ds ths Tr : ℝ) (hFs : 0 < Fs) (hTs : 0 < Ts) (hTr : 0 < Tr) :
    -deriv (fun Ts ↦ (-2) * Fs * (Ds + ths * (Ts - Tr))) Ts = 2 * Fs * ths := by
  have hder : HasDerivAt (fun Ts ↦ (-2) * Fs * (Ds + ths * (Ts - Tr))) _ Ts :=
    ((((hasDerivAt_id' _).sub_const Tr).const_mul ths).const_add Ds).const_mul ((-2) * Fs)
  rw [hder.deriv]
  ring

/-- With the standard Gibbs energy of disproportionation ΔG° = −2·Fs·(Ds + ths·(Ts − Tr)), the standard enthalpy, in the Gibbs–Helmholtz form −Ts²·d(ΔG°/Ts)/dTs, is −2·Fs·(Ds − ths·Tr). -/
theorem disproportionation_standard_enthalpy (Fs Ts Ds ths Tr : ℝ) (hFs : 0 < Fs) (hTs : 0 < Ts) (hTr : 0 < Tr) :
    (-Ts ^ 2) * deriv (fun Ts ↦ (-2) * Fs * (Ds + ths * (Ts - Tr)) / Ts) Ts = (-2) * Fs * (Ds - ths * Tr) := by
  have hder : HasDerivAt (fun Ts ↦ (-2) * Fs * (Ds + ths * (Ts - Tr)) / Ts) _ Ts :=
    (((((hasDerivAt_id' _).sub_const Tr).const_mul ths).const_add Ds).const_mul ((-2) * Fs)).fun_div (hasDerivAt_id' _) (by positivity)
  rw [hder.deriv]
  field_simp
  ring

end TheOnsetPhOfCuO
